import Mathlib

/-!
# Sensitivity of the inferred Breit gauge-term weight to the 2p level shifts of Fe²¹⁺

In boron-like Fe²¹⁺ (1s²2s²2p), the static transverse interaction of the 2p electron with the 1s² shell adds energy x to the 2p₁/₂ level and y to the 2p₃/₂ level. The operator is the Gaunt term plus h times the gauge term (h = 0: Gaunt; h = 1: Breit). With hydrogenic orbitals of effective charge ζ, to leading order in 1/c, the shift in hartree is α²ζ³[A_c + A_s + (1 − h)A_ℓ − A_x s], where α is the fine-structure constant, s = −2 for 2p₁/₂ and s = 1 for 2p₃/₂. The coefficients are A_c = 160/3⁸ (transverse orbital current), A_s = 2/3⁵ (spin current), A_ℓ = 7/3⁶ (longitudinal current) and A_x = 20/3⁷ (orbital–spin cross term). Eliminating ζ gives the inferred weight

h = 1 + (A_c + A_s)/A_ℓ − (20/7)(x + 2y)/(3(x − y)),

which is taken as given and differentiated below.
-/

open Real

namespace SensitivityOfTheInferredBreitGauge

/-- For positive, unequal level shifts x and y, the derivative of the inferred gauge-term weight h with respect to the 2p₁/₂ shift x, at fixed y, is (20/7)·y/(x − y)². -/
theorem gauge_weight_deriv_wrt_2p_one_half_shift (x y : ℝ) (hx : 0 < x) (hy : 0 < y) (hne : 3 * (x - y) ≠ 0) (hne1 : (x - y) ^ 2 ≠ 0) :
    deriv (fun x ↦ 1 + (160 / 3 ^ 8 + 2 / 3 ^ 5) / (7 / 3 ^ 6) - 20 / 7 * (x + 2 * y) / (3 * (x - y))) x = 20 / 7 * y / (x - y) ^ 2 := by
  have hder : HasDerivAt (fun x ↦ 1 + (160 / 3 ^ 8 + 2 / 3 ^ 5) / (7 / 3 ^ 6) - 20 / 7 * (x + 2 * y) / (3 * (x - y))) _ x :=
    ((((hasDerivAt_id' _).add_const (2 * y)).const_mul (20 / 7)).fun_div (((hasDerivAt_id' _).sub_const y).const_mul 3) hne).const_sub (1 + (160 / 3 ^ 8 + 2 / 3 ^ 5) / (7 / 3 ^ 6))
  rw [hder.deriv]
  field_simp
  ring

/-- For positive, unequal level shifts x and y, the derivative of the inferred gauge-term weight h with respect to the 2p₃/₂ shift y, at fixed x, is −(20/7)·x/(x − y)². -/
theorem gauge_weight_deriv_wrt_2p_three_halves_shift (x y : ℝ) (hx : 0 < x) (hy : 0 < y) (hne : 3 * (x - y) ≠ 0) (hne1 : (x - y) ^ 2 ≠ 0) :
    deriv (fun y ↦ 1 + (160 / 3 ^ 8 + 2 / 3 ^ 5) / (7 / 3 ^ 6) - 20 / 7 * (x + 2 * y) / (3 * (x - y))) y = (-(20 / 7)) * x / (x - y) ^ 2 := by
  have hder : HasDerivAt (fun y ↦ 1 + (160 / 3 ^ 8 + 2 / 3 ^ 5) / (7 / 3 ^ 6) - 20 / 7 * (x + 2 * y) / (3 * (x - y))) _ y :=
    (((((hasDerivAt_id' _).const_mul 2).const_add x).const_mul (20 / 7)).fun_div (((hasDerivAt_id' _).const_sub x).const_mul 3) hne).const_sub (1 + (160 / 3 ^ 8 + 2 / 3 ^ 5) / (7 / 3 ^ 6))
  rw [hder.deriv]
  field_simp
  ring

end SensitivityOfTheInferredBreitGauge
